import Mathlib

/-!
# Melting-line scaling and ion-sphere energy of the one-component plasma

Classical ions of charge Ze and number density n move in a uniform neutralising background. The Coulomb energy is homogeneous of degree −1 in lengths. Melting, assumed to exist, then occurs at fixed coupling, so along the melting line n ∝ T³ and each phase's pressure obeys P ∝ nT. Wrongly taking the degree as +1 gives n ∝ 1/T³ instead, again with P ∝ nT. These scalings are premises here; th is the melting temperature T in any fixed unit.

In the ion-sphere model each ion moves inside its own background sphere of charge −Ze and radius aa = (3/(4πn))^(1/3). The ion's distance from the centre is rho·aa, and qq = (Ze)²/(4πε₀). The ion's energy in the sphere, −(qq/(2·aa))(3 − rho²), and the sphere's self-energy, 3·qq/(5·aa), are taken as given.
-/

open Real

namespace MeltingLineScalingAndIonSphere

/-- With the incorrect melting line n ∝ 1/T³, which comes from the wrong sign of the degree, doubling the melting temperature multiplies nT, and so the predicted pressure, by 1/4. -/
theorem wrong_degree_pressure_ratio_one_quarter (th : ℝ) (hth : 0 < th) :
    1 / (2 * th) ^ 3 * (2 * th) / (1 / th ^ 3 * th) = 1 / 4 := by
  field_simp
  ring

/-- With the correct melting line n ∝ T³, doubling the melting temperature multiplies nT, and so the pressure, by 16. -/
theorem melting_pressure_ratio_sixteen (th : ℝ) (hth : 0 < th) :
    (2 * th) ^ 3 * (2 * th) / (th ^ 3 * th) = 16 := by
  field_simp
  ring

/-- The ion's energy in its background sphere and the sphere's self-energy add up to (qq/aa)(−9/10 + rho²/2). -/
theorem ion_sphere_energy_sum (aa rho qq : ℝ) (haa : 0 < aa) (hrho : 0 < rho) (hqq : 0 < qq) :
    (-(qq / (2 * aa))) * (3 - rho ^ 2) + 3 * qq / (5 * aa) = qq / aa * ((-9) / 10 + rho ^ 2 / 2) := by
  ring

end MeltingLineScalingAndIonSphere
